import Mathlib

/-!
# Sensitivities of van der Waals parameters inferred from a cold liquid–vapour state

A liquid in equilibrium with its vapour obeys the van der Waals equation with parameters a and b. These are inferred from the temperature T, the vapour pressure P and the liquid molar volume V_l. The symbol w stands for L/(RT) − 1, where L is the molar latent heat of evaporation and R the gas constant. The premises are the leading-order relations for large w: p = PV_l/(RT) = w·exp(−(w + 1)), a = RT·V_l·w and b = V_l(1 − 1/w). The critical temperature is T_c = 8a/(27Rb). A sensitivity is the coefficient of d ln T, d ln P or d ln V_l in the logarithmic differential of an inferred quantity.
-/

open Real

namespace SensitivitiesOfVanDerWaalsParameters

/-- The derivative of ln w divided by the derivative of ln p = ln w − w − 1, both with respect to w, equals −1/(w − 1). -/
theorem log_sensitivity_of_w_to_p (w : ℝ) (hw : 0 < w) (hne : deriv (fun w ↦ log w - w - 1) w ≠ 0) (hne1 : w - 1 ≠ 0) :
    deriv (fun w ↦ log w) w / deriv (fun w ↦ log w - w - 1) w = (-1) / (w - 1) := by
  have hder1 : HasDerivAt (fun w ↦ log w) _ w :=
    (hasDerivAt_id' _).log (by positivity)
  have hder2 : HasDerivAt (fun w ↦ log w - w - 1) _ w :=
    (((hasDerivAt_id' _).log (by positivity)).fun_sub (hasDerivAt_id' _)).sub_const 1
  rw [hder1.deriv, hder2.deriv]
  grind

/-- The sensitivity of a to T, w/(w − 1), minus that of b, 1/(w − 1)², equals 1 + (w − 2)/(w − 1)², the sensitivity of T_c to T. -/
theorem critical_temperature_sensitivity_to_temperature (w : ℝ) (hw : 0 < w) (hne : w - 1 ≠ 0) (hne1 : (w - 1) ^ 2 ≠ 0) :
    w / (w - 1) - 1 / (w - 1) ^ 2 = 1 + (w - 2) / (w - 1) ^ 2 := by
  field_simp
  ring

/-- The sensitivity of a to V_l, (w − 2)/(w − 1), minus that of b, 1 − 1/(w − 1)², equals −(w − 2)/(w − 1)², the sensitivity of T_c to V_l. -/
theorem critical_temperature_sensitivity_to_liquid_volume (w : ℝ) (hw : 0 < w) (hne : w - 1 ≠ 0) (hne1 : (w - 1) ^ 2 ≠ 0) :
    (w - 2) / (w - 1) - 1 + 1 / (w - 1) ^ 2 = (-(w - 2)) / (w - 1) ^ 2 := by
  field_simp
  ring

end SensitivitiesOfVanDerWaalsParameters
